import Mathlib

/-!
# Threshold shift ratio of two coupled floating-gate cells

Two identical floating-gate memory cells, a victim and an aggressor, share a word line. Each floating gate has constant capacitances Cg to the word line, Ct to its own channel, Cx to the other floating gate, Cd to the other cell's channel and Cr to conductors at fixed potential; Ctot is their sum. A cell is read at fixed surface potential and charge of its channel, the other channel being at fixed potential. Charge is added to the aggressor's floating gate alone, and r is the victim's threshold-voltage shift divided by the aggressor's. The starting point is r = (Cx·Ct + Cd·Ctot)/(Ct·Ctot + Cx·Cd). Abbreviations: x = Cx/Ctot, d = Cd/Ct, C0 = Cg + Cr + Ct, S0 = C0 + Cx, B0 = Cg + Cr + Cx + Cd, xs = Cx/(Ct + Cx + Cd).
-/

open Real

namespace ThresholdShiftRatioOfTwoCoupled

/-- The shift ratio r, given as a ratio of polynomials in the capacitances, equals (x + d)/(1 + x·d). -/
theorem shift_ratio_eq_in_two_couplings (Cg Ct Cx Cd Cr d Ctot r x : ℝ) (hCg : 0 < Cg) (hCt : 0 < Ct) (hCx : 0 < Cx)
    (hCd : 0 < Cd) (hCr : 0 < Cr) (ed : d = Cd / Ct) (eCtot : Ctot = Cg + Ct + Cx + Cd + Cr)
    (er : r = (Cx * Ct + Cd * Ctot) / (Ct * Ctot + Cx * Cd)) (ex : x = Cx / Ctot) :
    r = (x + d) / (1 + x * d) := by
  subst ex er eCtot ed
  field_simp

/-- The difference between 1 and the shift ratio r equals (1 − x)(1 − d)/(1 + x·d). -/
theorem one_sub_shift_ratio_eq (Cg Ct Cx Cd Cr d Ctot r x : ℝ) (hCg : 0 < Cg) (hCt : 0 < Ct) (hCx : 0 < Cx)
    (hCd : 0 < Cd) (hCr : 0 < Cr) (ed : d = Cd / Ct) (eCtot : Ctot = Cg + Ct + Cx + Cd + Cr)
    (er : r = (Cx * Ct + Cd * Ctot) / (Ct * Ctot + Cx * Cd)) (ex : x = Cx / Ctot) :
    1 - r = (1 - x) * (1 - d) / (1 + x * d) := by
  subst ex er eCtot ed
  field_simp
  ring

/-- The derivative of the shift ratio with respect to the gate-to-gate capacitance Cx, taken at Cx = 0 with the other capacitances fixed, is (1 − d²)/(C0 + Cd). -/
theorem deriv_shift_ratio_at_zero_gate_to_gate_capacitance (Cg Ct Cd Cr C0 d : ℝ) (hCg : 0 < Cg) (hCt : 0 < Ct) (hCd : 0 < Cd) (hCr : 0 < Cr)
    (hne : Ct * (Cg + Ct + 0 + Cd + Cr) + 0 * Cd ≠ 0) (eC0 : C0 = Cg + Cr + Ct)
    (ed : d = Cd / Ct) :
    deriv (fun Cx ↦ (Cx * Ct + Cd * (Cg + Ct + Cx + Cd + Cr)) / (Ct * (Cg + Ct + Cx + Cd + Cr) + Cx * Cd)) 0 = (1 - d ^ 2) / (C0 + Cd) := by
  subst ed eC0
  have hder : HasDerivAt (fun Cx ↦ (Cx * Ct + Cd * (Cg + Ct + Cx + Cd + Cr)) / (Ct * (Cg + Ct + Cx + Cd + Cr) + Cx * Cd)) _ 0 :=
    (((hasDerivAt_id' _).mul_const Ct).fun_add (((((hasDerivAt_id' _).const_add (Cg + Ct)).add_const Cd).add_const Cr).const_mul Cd)).fun_div ((((((hasDerivAt_id' _).const_add (Cg + Ct)).add_const Cd).add_const Cr).const_mul Ct).fun_add ((hasDerivAt_id' _).mul_const Cd)) (by positivity)
  rw [hder.deriv]
  field_simp
  ring

/-- The derivative of the shift ratio with respect to the capacitance Cd to the neighbouring channel, taken at Cd = 0 with the other capacitances fixed, is (1 − (Cx/S0)²)/Ct − Cx/S0². -/
theorem deriv_shift_ratio_at_zero_direct_capacitance (Cg Ct Cx Cr C0 S0 : ℝ) (hCg : 0 < Cg) (hCt : 0 < Ct) (hCx : 0 < Cx) (hCr : 0 < Cr)
    (hne : Ct * (Cg + Ct + Cx + 0 + Cr) + Cx * 0 ≠ 0) (eC0 : C0 = Cg + Cr + Ct)
    (eS0 : S0 = C0 + Cx) :
    deriv (fun Cd ↦ (Cx * Ct + Cd * (Cg + Ct + Cx + Cd + Cr)) / (Ct * (Cg + Ct + Cx + Cd + Cr) + Cx * Cd)) 0 = (1 - (Cx / S0) ^ 2) / Ct - Cx / S0 ^ 2 := by
  subst eS0 eC0
  have hder : HasDerivAt (fun Cd ↦ (Cx * Ct + Cd * (Cg + Ct + Cx + Cd + Cr)) / (Ct * (Cg + Ct + Cx + Cd + Cr) + Cx * Cd)) _ 0 :=
    (((hasDerivAt_id' _).fun_mul (((hasDerivAt_id' _).const_add (Cg + Ct + Cx)).add_const Cr)).const_add (Cx * Ct)).fun_div (((((hasDerivAt_id' _).const_add (Cg + Ct + Cx)).add_const Cr).const_mul Ct).fun_add ((hasDerivAt_id' _).const_mul Cx)) (by positivity)
  rw [hder.deriv]
  field_simp
  ring

/-- When the capacitance Ct between a floating gate and its own channel is set to zero, the expression for the shift ratio takes the value B0/Cx. -/
theorem shift_ratio_at_zero_tunnel_capacitance (Cg Cx Cd Cr B0 : ℝ) (hCg : 0 < Cg) (hCx : 0 < Cx) (hCd : 0 < Cd) (hCr : 0 < Cr)
    (hne : 0 * (Cg + 0 + Cx + Cd + Cr) + Cx * Cd ≠ 0) (eB0 : B0 = Cg + Cr + Cx + Cd) :
    (Cx * 0 + Cd * (Cg + 0 + Cx + Cd + Cr)) / (0 * (Cg + 0 + Cx + Cd + Cr) + Cx * Cd) = B0 / Cx := by
  subst eB0
  field_simp
  ring

/-- The derivative of the shift ratio with respect to the capacitance Ct between a floating gate and its own channel, taken at Ct = 0 with the other capacitances fixed, is −(B0² − Cx(Cx + Cd))/(Cx²·Cd). -/
theorem deriv_shift_ratio_at_zero_tunnel_capacitance (Cg Cx Cd Cr B0 : ℝ) (hCg : 0 < Cg) (hCx : 0 < Cx) (hCd : 0 < Cd) (hCr : 0 < Cr)
    (hne : 0 * (Cg + 0 + Cx + Cd + Cr) + Cx * Cd ≠ 0) (eB0 : B0 = Cg + Cr + Cx + Cd) :
    deriv (fun Ct ↦ (Cx * Ct + Cd * (Cg + Ct + Cx + Cd + Cr)) / (Ct * (Cg + Ct + Cx + Cd + Cr) + Cx * Cd)) 0 = (-(B0 ^ 2 - Cx * (Cx + Cd))) / (Cx ^ 2 * Cd) := by
  subst eB0
  have hder : HasDerivAt (fun Ct ↦ (Cx * Ct + Cd * (Cg + Ct + Cx + Cd + Cr)) / (Ct * (Cg + Ct + Cx + Cd + Cr) + Cx * Cd)) _ 0 :=
    (((hasDerivAt_id' _).const_mul Cx).fun_add ((((((hasDerivAt_id' _).const_add Cg).add_const Cx).add_const Cd).add_const Cr).const_mul Cd)).fun_div (((hasDerivAt_id' _).fun_mul (((((hasDerivAt_id' _).const_add Cg).add_const Cx).add_const Cd).add_const Cr)).add_const (Cx * Cd)) (by positivity)
  rw [hder.deriv]
  field_simp
  ring

/-- With Cr = 0, the derivative of the shift ratio with respect to the word-line capacitance Cg, taken at Cg = 0 with the other capacitances fixed, is −(1 − d²)·xs²/((1 + xs·d)²·Cx). -/
theorem deriv_shift_ratio_at_zero_word_line_capacitance (Ct Cx Cd d xs : ℝ) (hCt : 0 < Ct) (hCx : 0 < Cx) (hCd : 0 < Cd)
    (hne : Ct * (0 + Ct + Cx + Cd + 0) + Cx * Cd ≠ 0) (ed : d = Cd / Ct)
    (exs : xs = Cx / (Ct + Cx + Cd)) :
    deriv (fun Cg ↦ (Cx * Ct + Cd * (Cg + Ct + Cx + Cd + 0)) / (Ct * (Cg + Ct + Cx + Cd + 0) + Cx * Cd)) 0 = (-(1 - d ^ 2)) / (1 + xs * d) ^ 2 * xs ^ 2 / Cx := by
  subst exs ed
  have hder : HasDerivAt (fun Cg ↦ (Cx * Ct + Cd * (Cg + Ct + Cx + Cd + 0)) / (Ct * (Cg + Ct + Cx + Cd + 0) + Cx * Cd)) _ 0 :=
    (((((((hasDerivAt_id' _).add_const Ct).add_const Cx).add_const Cd).add_const 0).const_mul Cd).const_add (Cx * Ct)).fun_div (((((((hasDerivAt_id' _).add_const Ct).add_const Cx).add_const Cd).add_const 0).const_mul Ct).add_const (Cx * Cd)) (by positivity)
  rw [hder.deriv]
  field_simp
  ring

end ThresholdShiftRatioOfTwoCoupled
